import Mathlib

/-!
# Driven harmonic oscillator in imaginary time: kernel symmetry and normal ordering

An oscillator of mass M and frequency w is driven by a force f in imaginary time of period b = βħ. Eliminating it gives a retarded action with kernel G(u) = cosh[w(|u| − b/2)]/[2Mw sinh(wb/2)], where u is the time separation; G denotes its value at u.

In the operator route, the interaction-picture evolution obeys dW/dt = (ℓf/ħ)[a exp(−wt) + a† exp(wt)]W, with imaginary time t and ℓ² = ħ/(2Mw). The normally ordered ansatz is W = exp(C) exp(Aa†) exp(Ba), with numbers A, B, C. The last two theorems check special cases, representing a† as multiplication by an auxiliary variable x and a as d/dx. For w = 1 and constant ℓf/ħ = 1, the coefficients are A = exp(t) − 1, B = 1 − exp(−t), C = t − 1 + exp(−t), and psi = exp(C + Ax)(x + B)² is W applied to x².
-/

open Real

namespace DrivenHarmonicOscillatorInImaginaryTime

/-- The kernel takes the same value at both ends of the period: G(0) = G(b). -/
theorem kernel_equal_at_ends_of_period (w M b : ℝ) (hw : 0 < w) (hM : 0 < M) (hb : 0 < b) :
    cosh (w * (0 - b / 2)) / (2 * M * w * sinh (w * b / 2)) = cosh (w * (b - b / 2)) / (2 * M * w * sinh (w * b / 2)) := by
  simp
  ring

/-- For u > 0, the expression cosh[w(u − b/2)]/[2Mw sinh(wb/2)], which is the kernel on 0 ≤ u ≤ b, is unchanged when u is replaced by b − u. -/
theorem kernel_symmetric_about_half_period (u w M b G : ℝ) (hu : 0 < u) (hw : 0 < w) (hM : 0 < M) (hb : 0 < b)
    (eG : G = cosh (w * (u - b / 2)) / (2 * M * w * sinh (w * b / 2))) :
    cosh (w * (b - u - b / 2)) / (2 * M * w * sinh (w * b / 2)) = G := by
  subst eG
  simp only [Real.sinh_eq, Real.cosh_eq, Real.tanh_eq_sinh_div_cosh]
  field_simp
  ring

/-- With a = d/dx and a† = x, the identity exp(Aa†) a = (a − A) exp(Aa†) holds on the test function sin x, for A > 0 and x > 0. -/
theorem ladder_shift_identity_on_sine (x A : ℝ) (hx : 0 < x) (hA : 0 < A) :
    exp (A * x) * deriv (fun x ↦ sin x) x = deriv (fun x ↦ exp (A * x) * sin x) x - A * exp (A * x) * sin x := by
  have hder1 : HasDerivAt (fun x ↦ sin x) _ x :=
    (hasDerivAt_id' _).sin
  have hder2 : HasDerivAt (fun x ↦ exp (A * x) * sin x) _ x :=
    ((hasDerivAt_id' _).const_mul A).exp.fun_mul (hasDerivAt_id' _).sin
  rw [hder1.deriv, hder2.deriv]
  ring

/-- For w = 1 and ℓf/ħ = 1, the normally ordered ansatz applied to x² satisfies the evolution equation ∂psi/∂t = exp(t) x psi + exp(−t) ∂psi/∂x at all t > 0 and x > 0. -/
theorem normally_ordered_ansatz_on_square_solves_evolution_equation (x t psi : ℝ) (hx : 0 < x) (ht : 0 < t)
    (epsi : psi = exp (t - 1 + exp (-t) + (exp t - 1) * x) * (x + 1 - exp (-t)) ^ 2) :
    deriv (fun t ↦ exp (t - 1 + exp (-t) + (exp t - 1) * x) * (x + 1 - exp (-t)) ^ 2) t = exp t * x * psi + exp (-t) * deriv (fun x ↦ exp (t - 1 + exp (-t) + (exp t - 1) * x) * (x + 1 - exp (-t)) ^ 2) x := by
  subst epsi
  have hder1 : HasDerivAt (fun t ↦ exp (t - 1 + exp (-t) + (exp t - 1) * x) * (x + 1 - exp (-t)) ^ 2) _ t :=
    ((((hasDerivAt_id' _).sub_const 1).fun_add (hasDerivAt_id' _).fun_neg.exp).fun_add (((hasDerivAt_id' _).exp.sub_const 1).mul_const x)).exp.fun_mul (((hasDerivAt_id' _).fun_neg.exp.const_sub (x + 1)).fun_pow 2)
  have hder2 : HasDerivAt (fun x ↦ exp (t - 1 + exp (-t) + (exp t - 1) * x) * (x + 1 - exp (-t)) ^ 2) _ x :=
    (((hasDerivAt_id' _).const_mul (exp t - 1)).const_add (t - 1 + exp (-t))).exp.fun_mul ((((hasDerivAt_id' _).add_const 1).sub_const (exp (-t))).fun_pow 2)
  rw [hder1.deriv, hder2.deriv]
  simp only [Real.exp_add, Real.exp_sub, Real.exp_neg]
  field_simp
  ring

end DrivenHarmonicOscillatorInImaginaryTime
